import Mathlib

/-!
# Phosphorus diffusion in silicon with interstitial supersaturation

Phosphorus diffuses into silicon from the surface as dilute pairs with interstitials, in local equilibrium with them. Interstitials are quasi-steady, do not recombine in the bulk and cannot cross the distant back surface. Vacancies and electric fields play no part.

Csy is the phosphorus concentration at the surface, and prof = Csy·exp(−x/L) is an assumed concentration at depth x, with decay length L. sx is the interstitial concentration at x divided by its equilibrium value; this ratio is 1 at the surface. Dsy is the phosphorus diffusivity where the ratio is 1, and Gsy is the interstitial diffusivity times the equilibrium interstitial concentration; both are constant. b0 = Dsy·Csy/Gsy, and b is the same quantity as a variable. u is the local phosphorus concentration divided by its surface value. The effective phosphorus diffusivity divided by Dsy is (1 + b)/(1 + b·u)².
-/

open Real

namespace PhosphorusDiffusionInSiliconWithInterstitial

/-- For an exponential phosphorus profile, the interstitial supersaturation sx = (1 + b0)/(1 + b0·prof/Csy) satisfies the integrated flux balance sx·(Gsy + Dsy·prof) = Gsy + Dsy·Csy. -/
theorem supersaturation_satisfies_integrated_flux_balance (x L Csy Dsy Gsy prof b0 sx : ℝ) (hx : 0 < x) (hL : 0 < L) (hCsy : 0 < Csy)
    (hDsy : 0 < Dsy) (hGsy : 0 < Gsy) (eprof : prof = Csy * exp ((-x) / L))
    (eb0 : b0 = Dsy * Csy / Gsy) (esx : sx = (1 + b0) / (1 + b0 * prof / Csy)) :
    sx * (Gsy + Dsy * prof) = Gsy + Dsy * Csy := by
  subst esx eb0 eprof
  field_simp

/-- The derivative of the relative effective diffusivity (1 + b)/(1 + b·u)² with respect to b, at fixed u > 0, equals 1 − 2u at b = 0. -/
theorem deriv_relative_effective_diffusivity_at_zero_b (u : ℝ) (hu : 0 < u) (hne : (1 + 0 * u) ^ 2 ≠ 0) :
    deriv (fun b ↦ (1 + b) / (1 + b * u) ^ 2) 0 = 1 - 2 * u := by
  have hder : HasDerivAt (fun b ↦ (1 + b) / (1 + b * u) ^ 2) _ 0 :=
    ((hasDerivAt_id' _).const_add 1).fun_div ((((hasDerivAt_id' _).mul_const u).const_add 1).fun_pow 2) (by positivity)
  rw [hder.deriv]
  ring

end PhosphorusDiffusionInSiliconWithInterstitial
